import Mathlib

/-!
# Avalanche current of a photon-counting diode with a ballast resistor

A single-photon avalanche diode is fed through a ballast resistance rl. From t = 0 an avalanche runs, and the diode acts as its constant breakdown voltage in series with a resistance rd. The supply exceeds the breakdown voltage by u, as does the diode voltage just before t = 0. cc is the total capacitance from the diode node to fixed potentials.

cur is the diode current at time t, ips its initial value, ifs the value it would approach if the avalanche continued, and taus its time constant. s is the Laplace variable.

In a stacked pixel, c1 and c2 are the capacitances on the diode tier and the ballast tier, and rs is the resistance of the connection between them. zz is the impedance in series with rd, and nn = rl + rs + s·rs·rl·c2 is the numerator in its formula.
-/

open Real

namespace AvalancheCurrentOfAPhotonCounting

/-- The transform of a voltage step u, divided by the impedance of rd in series with the parallel pair of rl and cc, splits into ifs/s plus (ips − ifs)/(s + 1/taus). -/
theorem current_transform_partial_fractions (rd rl cc u s ifs ips taus : ℝ) (hrd : 0 < rd) (hrl : 0 < rl) (hcc : 0 < cc) (hu : 0 < u)
    (hs : 0 < s) (eifs : ifs = u / (rd + rl)) (eips : ips = u / rd)
    (etaus : taus = cc * rd * rl / (rd + rl)) :
    u / s / (rd + rl / (1 + s * rl * cc)) = ifs / s + (ips - ifs) / (s + 1 / taus) := by
  subst etaus eips eifs
  field_simp
  ring

/-- At time zero, the exponential formula for the diode current gives u/rd. -/
theorem exponential_current_initial_value (rd rl cc u : ℝ) (hrd : 0 < rd) (hrl : 0 < rl) (hcc : 0 < cc) (hu : 0 < u) :
    u / (rd + rl) + (u / rd - u / (rd + rl)) * exp ((-0) / (cc * rd * rl / (rd + rl))) = u / rd := by
  norm_num

/-- With the exponential diode current and an excess voltage of rd times this current, the capacitance times the rate of change of the excess voltage equals the ballast current minus the diode current. -/
theorem exponential_current_satisfies_charge_balance (rd rl cc u t ifs ips taus cur : ℝ) (hrd : 0 < rd) (hrl : 0 < rl) (hcc : 0 < cc)
    (hu : 0 < u) (ht : 0 < t) (eifs : ifs = u / (rd + rl)) (eips : ips = u / rd)
    (etaus : taus = cc * rd * rl / (rd + rl))
    (ecur : cur = ifs + (ips - ifs) * exp ((-t) / taus)) :
    cc * deriv (fun t ↦ rd * (u / (rd + rl) + (u / rd - u / (rd + rl)) * exp ((-t) / (cc * rd * rl / (rd + rl))))) t = (u - rd * cur) / rl - cur := by
  subst ecur etaus eips eifs
  have hder : HasDerivAt (fun t ↦ rd * (u / (rd + rl) + (u / rd - u / (rd + rl)) * exp ((-t) / (cc * rd * rl / (rd + rl))))) _ t :=
    ((((hasDerivAt_id' _).fun_neg.div_const (cc * rd * rl / (rd + rl))).exp.const_mul (u / rd - u / (rd + rl))).const_add (u / (rd + rl))).const_mul rd
  rw [hder.deriv]
  field_simp
  ring

/-- The impedance of c1 in parallel with a branch made of rs in series with the parallel pair of rl and c2 equals nn/(1 + s·rl·c2 + s·c1·nn). -/
theorem stacked_pixel_impedance (rl s rs c1 c2 nn zz : ℝ) (hrl : 0 < rl) (hs : 0 < s) (hrs : 0 < rs) (hc1 : 0 < c1)
    (hc2 : 0 < c2) (enn : nn = rl + rs + s * rs * rl * c2)
    (ezz : zz = nn / (1 + s * rl * c2 + s * c1 * nn)) :
    1 / (s * c1 + 1 / (rs + rl / (1 + s * rl * c2))) = zz := by
  subst ezz enn
  field_simp
  ring

/-- When the resistance between the tiers is zero, the impedance formula of the stacked pixel reduces to that of rl in parallel with a single capacitance c1 + c2. -/
theorem stacked_pixel_impedance_without_connection_resistance (rl s c1 c2 : ℝ) (hrl : 0 < rl) (hs : 0 < s) (hc1 : 0 < c1) (hc2 : 0 < c2)
    (hne : 1 + s * rl * c2 + s * c1 * (rl + 0 + s * 0 * rl * c2) ≠ 0) :
    (rl + 0 + s * 0 * rl * c2) / (1 + s * rl * c2 + s * c1 * (rl + 0 + s * 0 * rl * c2)) = rl / (1 + s * rl * (c1 + c2)) := by
  ring

end AvalancheCurrentOfAPhotonCounting
